import Mathlib

/-!
# Mass weighting versus number weighting of Gaussian abrasive particle sizes

Rigid silica spheres of one density are trapped between a polishing pad and a wafer. Those whose diameter d exceeds the gap g carry load. The diameters follow a Gaussian number distribution with mean a > 0 and standard deviation b > 0. Its moments over the whole axis are ⟨d³⟩ = a³ + 3ab² and ⟨d⁴⟩ = a⁴ + 6a²b² + 3b⁴. Weighting each particle by its mass, proportional to d³, gives the mean diameter ⟨d⁴⟩/⟨d³⟩.

Let z = (g − a)/b, and let φ be the standard normal density. The share of mass in loaded particles minus the number fraction of loaded particles is φ(z)Q(z)/⟨d³⟩, where Q(z) = b³z² + 3ab²z + (3a²b + 2b³). These Gaussian integrals are taken as given.
-/

open Real

namespace MassWeightingVersusNumberWeightingOf

/-- The mass-weighted mean diameter ⟨d⁴⟩/⟨d³⟩, written with the Gaussian moments, minus the number-mean diameter a equals 3b²(a² + b²)/(a(a² + 3b²)). -/
theorem mass_weighted_mean_minus_number_mean (a b : ℝ) (ha : 0 < a) (hb : 0 < b) :
    (a ^ 4 + 6 * a ^ 2 * b ^ 2 + 3 * b ^ 4) / (a ^ 3 + 3 * a * b ^ 2) - a = 3 * b ^ 2 * (a ^ 2 + b ^ 2) / (a * (a ^ 2 + 3 * b ^ 2)) := by
  field_simp
  ring

/-- The quadratic Q(z), which appears in the difference between the loaded mass share and the loaded number fraction, has discriminant −3a²b⁴ − 8b⁶. -/
theorem discriminant_of_loaded_mass_excess_quadratic (a b : ℝ) (ha : 0 < a) (hb : 0 < b) :
    (3 * a * b ^ 2) ^ 2 - 4 * b ^ 3 * (3 * a ^ 2 * b + 2 * b ^ 3) = (-3) * a ^ 2 * b ^ 4 - 8 * b ^ 6 := by
  ring

end MassWeightingVersusNumberWeightingOf
